import Mathlib

/-!
# Heat balance and leakage generation in the thermal runaway of an irradiated sensor

A sensor at constant bias and absolute temperature Ts is heated by its leakage power and cooled through a thermal resistance Rs to a coolant at temperature Tcs.

In the exponential model the power is Ps·exp(gs·(Ts−Tcs)), with Ps its value at Tcs and gs its constant logarithmic slope. The temperature rise is s = Ts−Tcs, and the scaled rise is x = gs·s.

In the generation model the sensor is fully depleted, and leakage arises at defects with one level at the intrinsic Fermi energy. Here ni is the intrinsic carrier density, and rate = σ·v·Nₜ is the product of capture cross-section, thermal velocity (both shared by electrons and holes) and defect density. The power is then proportional to Ts²·exp(−TAs/Ts), where TAs = E_g/(2k_B), with E_g the constant band gap and k_B Boltzmann's constant.
-/

open Real

namespace HeatBalanceAndLeakageGenerationIn

/-- In the exponential model, at the temperature Tcs + x/gs with x > 0, the leakage power minus the cooling power, multiplied by gs·Rs, equals exp(x)·(a − x·exp(−x)), where a = gs·Rs·Ps is the dimensionless load. -/
theorem scaled_net_heating_factorization (x Tcs gs Rs Ps : ℝ) (hx : 0 < x) (hTcs : 0 < Tcs) (hgs : 0 < gs) (hRs : 0 < Rs)
    (hPs : 0 < Ps) :
    gs * Rs * (Ps * exp (gs * (Tcs + x / gs - Tcs)) - (Tcs + x / gs - Tcs) / Rs) = exp x * (gs * Rs * Ps - x * exp (-x)) := by
  simp only [Real.exp_add, Real.exp_sub, Real.exp_neg]
  field_simp
  ring

/-- For x > 0, the load x·exp(−x) at which the scaled rise x is steady has the derivative (1 − x)·exp(−x) with respect to x. -/
theorem deriv_steady_state_load (x : ℝ) (hx : 0 < x) :
    deriv (fun x ↦ x * exp (-x)) x = (1 - x) * exp (-x) := by
  have hder : HasDerivAt (fun x ↦ x * exp (-x)) _ x :=
    (hasDerivAt_id' _).fun_mul (hasDerivAt_id' _).fun_neg.exp
  rw [hder.deriv]
  ring

/-- With the electron and hole densities set to zero, the Shockley–Read–Hall net generation rate per volume reduces to rate·ni/2. -/
theorem generation_rate_at_full_depletion (ni rate : ℝ) (hni : 0 < ni) (hrate : 0 < rate) (hne : 0 + 0 + 2 * ni ≠ 0) :
    rate * (ni ^ 2 - 0 * 0) / (0 + 0 + 2 * ni) = rate * ni / 2 := by
  field_simp
  ring

/-- The logarithm of Ts²·exp(−TAs/Ts), the temperature factor of the generation power, has the derivative 2/Ts + TAs/Ts² with respect to Ts. -/
theorem log_slope_of_generation_power (Ts TAs : ℝ) (hTs : 0 < Ts) (hTAs : 0 < TAs) :
    deriv (fun Ts ↦ log (Ts ^ 2 * exp ((-TAs) / Ts))) Ts = 2 / Ts + TAs / Ts ^ 2 := by
  have hder : HasDerivAt (fun Ts ↦ log (Ts ^ 2 * exp ((-TAs) / Ts))) _ Ts :=
    (((hasDerivAt_id' _).fun_pow 2).fun_mul ((hasDerivAt_const _ (-TAs)).fun_div (hasDerivAt_id' _) (by positivity)).exp).log (by positivity)
  rw [hder.deriv]
  field_simp
  ring

/-- The ratio of the temperature rise Ts − Tcs to the factor Ts²·exp(−TAs/Ts) has, with respect to Ts, the derivative 1 − (Ts − Tcs)·(2/Ts + TAs/Ts²), all divided by that same factor. -/
theorem deriv_rise_over_generation_factor (Ts Tcs TAs : ℝ) (hTs : 0 < Ts) (hTcs : 0 < Tcs) (hTAs : 0 < TAs) :
    deriv (fun Ts ↦ (Ts - Tcs) / (Ts ^ 2 * exp ((-TAs) / Ts))) Ts = (1 - (Ts - Tcs) * (2 / Ts + TAs / Ts ^ 2)) / (Ts ^ 2 * exp ((-TAs) / Ts)) := by
  have hder : HasDerivAt (fun Ts ↦ (Ts - Tcs) / (Ts ^ 2 * exp ((-TAs) / Ts))) _ Ts :=
    ((hasDerivAt_id' _).sub_const Tcs).fun_div (((hasDerivAt_id' _).fun_pow 2).fun_mul ((hasDerivAt_const _ (-TAs)).fun_div (hasDerivAt_id' _) (by positivity)).exp) (by positivity)
  rw [hder.deriv]
  field_simp
  ring

/-- The expression s·(2·Ts + TAs) − Ts² at Ts = Tcs + s, whose vanishing is the condition for the critical rise in the generation model, equals the quadratic s² + TAs·s − Tcs². -/
theorem critical_rise_expression_eq_quadratic (s Tcs TAs : ℝ) (hs : 0 < s) (hTcs : 0 < Tcs) (hTAs : 0 < TAs) :
    s * (2 * (Tcs + s) + TAs) - (Tcs + s) ^ 2 = s ^ 2 + TAs * s - Tcs ^ 2 := by
  ring

end HeatBalanceAndLeakageGenerationIn
